import Mathlib

/-!
# Frumkin isotherm: slope and first correction to the width of the hysteresis loop

Molecules from an ideal dilute bath of concentration c adsorb as a uniform film on a lattice with Z nearest neighbours per site. t is the fraction of sites covered, and G = Zε/(k_B T) > 0 is the attraction parameter, with ε the attraction energy of a neighbouring pair and T the temperature. Random mixing gives the Frumkin isotherm ln Kc = x₀(t) = ln(t/(1 − t)) − Gt, where K is the adsorption constant. For G > 4, with nucleation excluded, the film jumps at the spinodal coverages t₋ = (1 − s)/2 (adsorption) and t₊ = (1 + s)/2 (desorption), where s = √(1 − 4/G). The loop width is ln(c_ads/c_des), the logarithm of the ratio of the jump concentrations. The first correction to random mixing, taken as given, adds x₁(t) = −G²t(1 − t)(1 − 2t)/(2Z) to ln Kc. To first order it changes the width by x₁(t₋) − x₁(t₊).
-/

open Real

namespace FrumkinIsothermSlopeAndFirstCorrection

/-- The derivative of the Frumkin isotherm x₀(t) = ln(t/(1 − t)) − Gt with respect to the coverage t is 1/(t(1 − t)) − G. -/
theorem frumkin_isotherm_slope (t G : ℝ) (ht : 0 < t) (hG : 0 < G) (hne : 1 - t ≠ 0) (hne1 : t * (1 - t) ≠ 0) :
    deriv (fun t ↦ log (t / (1 - t)) - G * t) t = 1 / (t * (1 - t)) - G := by
  have hder : HasDerivAt (fun t ↦ log (t / (1 - t)) - G * t) _ t :=
    (((hasDerivAt_id' _).fun_div ((hasDerivAt_id' _).const_sub 1) hne).log (by positivity)).fun_sub ((hasDerivAt_id' _).const_mul G)
  rw [hder.deriv]
  field_simp
  ring

/-- The correction x₁ at t₋ = (1 − s)/2 minus its value at t₊ = (1 + s)/2 equals −Gs/Z, where s = √(1 − 4/G). For G > 4, t₋ and t₊ are the spinodal coverages of the Frumkin isotherm. -/
theorem isotherm_correction_difference_at_spinodal_coverages (G Z : ℝ) (hG : 0 < G) (hZ : 0 < Z) :
    (-G ^ 2) / (2 * Z) * ((1 - √(1 - 4 / G)) / 2) * (1 - (1 - √(1 - 4 / G)) / 2) * (1 - 2 * ((1 - √(1 - 4 / G)) / 2)) - (-G ^ 2) / (2 * Z) * ((1 + √(1 - 4 / G)) / 2) * (1 - (1 + √(1 - 4 / G)) / 2) * (1 - 2 * ((1 + √(1 - 4 / G)) / 2)) = (-G) * √(1 - 4 / G) / Z := by
  grind

end FrumkinIsothermSlopeAndFirstCorrection
